import Mathlib

/-!
# Offset terms in the yield of memory dies with spare lines, for random and clustered faults

A memory die with R spare lines is good if at most R lines are faulty. The fault count is Poisson with mean L·G, where G=1 (random faults) or G varies between dies with a unit-mean gamma density h of shape s (clustered faults). The target yield Y is fixed, L is large, and b is a bounded offset in the spare count.

For random faults, R=L+zs·√L+b, where zs is the Y-quantile of the standard normal law with density φ. The yield is Y plus a multiple of φ(zs)/√L, up to O(1/L).

For clustered faults, R=L·x+b, where x is the Y-quantile of G. The yield is Y plus a multiple of h(x)/L, up to O(1/L²).

These expansions are taken as given; the theorems simplify their coefficients.
-/

open Real

namespace OffsetTermsInTheYieldOf

/-- For random faults, the coefficient of φ(zs)/√L in the yield, made of the normal-approximation part b + 1 − zs²/2 and the skewness correction (zs² − 1)/3, equals the offset b minus (zs² − 4)/6. -/
theorem random_fault_yield_coefficient_eq_offset_sub_constant (zs b : ℝ) :
    b + 1 - zs ^ 2 / 2 + (zs ^ 2 - 1) / 3 = b - (zs ^ 2 - 4) / 6 := by
  ring

/-- For clustered faults with shape s > 0 and quantile x > 0, the coefficient of h(x)/L in the yield, made of the first-order part b + 1 and the second-order correction (s − 1 − s·x)/2, equals the offset b minus (s·(x − 1) − 1)/2. -/
theorem clustered_fault_yield_coefficient_eq_offset_sub_constant (x s b : ℝ) (hx : 0 < x) (hs : 0 < s) :
    b + 1 + (s - 1 - s * x) / 2 = b - (s * (x - 1) - 1) / 2 := by
  ring

end OffsetTermsInTheYieldOf
